import Mathlib

/-!
# Solute exchange between the top two layers of a growing crystal

A crystal grows one atomic layer at a time at constant temperature. A solute exchanges places with host atoms between the top layer and the layer beneath it, while all deeper layers are frozen. Both layers have equally many sites, and their occupations are uncorrelated. The rate constant is p for a solute atom moving from the second layer to the top and q for the reverse move. The fractions of sites occupied by solute are s in the top layer and b in the second layer. Each layer is placed at once, and y is the time until the next one follows. For a dilute solute, the carried fraction is p/(p + q) · (1 − exp(−(p + q)y)). It is the share of the solute in the top layer, at the moment a new layer covers it, that has moved into the new top layer after the time y.
-/

open Real

namespace SoluteExchangeBetweenTheTopTwo

/-- The upward exchange rate p b (1 − s) minus the downward rate q s (1 − b) equals the linear expression p b − q s minus the product term (p − q) s b. -/
theorem net_upward_rate_eq_linear_part_sub_product_term (p q b s : ℝ) (hp : 0 < p) (hq : 0 < q) (hb : 0 < b) (hs : 0 < s) :
    p * b * (1 - s) - q * s * (1 - b) = p * b - q * s - (p - q) * s * b := by
  ring

/-- At fixed rate constants, the derivative of the carried fraction with respect to the time y per layer is p exp(−(p + q)y). -/
theorem deriv_carried_fraction_wrt_layer_time (p q y : ℝ) (hp : 0 < p) (hq : 0 < q) (hy : 0 < y) :
    deriv (fun y ↦ p / (p + q) * (1 - exp ((-(p + q)) * y))) y = p * exp ((-(p + q)) * y) := by
  have hder : HasDerivAt (fun y ↦ p / (p + q) * (1 - exp ((-(p + q)) * y))) _ y :=
    (((hasDerivAt_id' _).const_mul (-(p + q))).exp.const_sub 1).const_mul (p / (p + q))
  rw [hder.deriv]
  field_simp

end SoluteExchangeBetweenTheTopTwo
